import Mathlib

/-!
# Edgeworth coefficients for the time of the Nth photocount

A photodiode counts photons as a Poisson process of rate r, without dark counts or dead time. The intervals between counts are independent and exponential, with skewness g1 = 2 and excess kurtosis g2 = 6. The time T of the Nth count has the standardized value x = (rT − N)/√N, with density p(x) vanishing below x = −√N. Let φ(x) be the standard Gaussian density and ε = 1/√N. At fixed x, Stirling's series gives

ln(p/φ) = ε·b1 + ε²·l2 + O(ε³),
p/φ = 1 + ε·b1 + ε²·b2 + O(ε³).

The theorems take the explicit polynomials b1, l2 and b2 in x as premises and verify algebraic identities. He3, He4 and He6 are the probabilists' Hermite polynomials of degrees 3, 4 and 6 at x. M is the count number N, treated as a positive real number.
-/

open Real

namespace EdgeworthCoefficientsForTheTimeOf

/-- The combination l2 + b1²/2 of the coefficients of ln(p/φ) equals b2 = x⁶/18 − 7x⁴/12 + x² − 1/12, the second-order coefficient of p/φ. -/
theorem second_order_density_coefficient_from_log_coefficients (x b1 b2 l2 : ℝ) (eb1 : b1 = x ^ 3 / 3 - x)
    (eb2 : b2 = x ^ 6 / 18 - 7 * x ^ 4 / 12 + x ^ 2 - 1 / 12)
    (el2 : l2 = (-x ^ 4) / 4 + x ^ 2 / 2 - 1 / 12) :
    l2 + b1 ^ 2 / 2 = b2 := by
  subst el2 eb2 eb1
  ring

/-- The second-order coefficient b2 of p/φ equals He4/4 + He6/18. -/
theorem second_order_coefficient_in_hermite_polynomials (x He4 He6 b2 : ℝ) (eHe4 : He4 = x ^ 4 - 6 * x ^ 2 + 3)
    (eHe6 : He6 = x ^ 6 - 15 * x ^ 4 + 45 * x ^ 2 - 15)
    (eb2 : b2 = x ^ 6 / 18 - 7 * x ^ 4 / 12 + x ^ 2 - 1 / 12) :
    b2 = He4 / 4 + He6 / 18 := by
  subst eb2 eHe6 eHe4
  ring

/-- The first-order coefficient b1 = x³/3 − x equals the Edgeworth term g1·He3/6 with skewness g1 = 2. -/
theorem first_order_coefficient_matches_edgeworth_term (x He3 b1 g1 : ℝ) (eHe3 : He3 = x ^ 3 - 3 * x) (eb1 : b1 = x ^ 3 / 3 - x) (eg1 : g1 = 2) :
    b1 = g1 * He3 / 6 := by
  subst eg1 eb1 eHe3
  ring

/-- The second-order coefficient b2 equals the Edgeworth term g2·He4/24 + g1²·He6/72 with skewness g1 = 2 and excess kurtosis g2 = 6. -/
theorem second_order_coefficient_matches_edgeworth_term (x He4 He6 b2 g1 g2 : ℝ) (eHe4 : He4 = x ^ 4 - 6 * x ^ 2 + 3)
    (eHe6 : He6 = x ^ 6 - 15 * x ^ 4 + 45 * x ^ 2 - 15)
    (eb2 : b2 = x ^ 6 / 18 - 7 * x ^ 4 / 12 + x ^ 2 - 1 / 12) (eg1 : g1 = 2) (eg2 : g2 = 6) :
    b2 = g2 * He4 / 24 + g1 ^ 2 * He6 / 72 := by
  subst eg2 eg1 eb2 eHe6 eHe4
  ring

/-- For count number M > 0, the first-order Edgeworth factor 1 + (x³ − 3x)/(3√M) equals 2 − M/3 at the lower edge x = −√M of the distribution. -/
theorem first_order_edgeworth_factor_at_lower_edge (M : ℝ) (hM : 0 < M) :
    1 + ((-√M) ^ 3 - 3 * (-√M)) / (3 * √M) = 2 - M / 3 := by
  field_simp
  rw [Real.sq_sqrt (by positivity)]
  ring

end EdgeworthCoefficientsForTheTimeOf
